import Mathlib

/-!
# Rotational resonance: the exchange curve with zero-quantum damping

An isolated pair of dipolar-coupled spin-1/2 nuclei spins at the magic angle, with a shift difference of once or twice the rotor frequency. Coupling and damping are weak compared with that frequency, and there is no initial zero-quantum coherence or longitudinal relaxation. The exchange curve z(t) is ⟨I₁z − I₂z⟩ at time t divided by its initial value, for one orientation of the pair. Here r = 1/T₂(ZQ) is the decay rate of zero-quantum coherence, and w is the undamped nutation angular frequency.

For r > 2w (overdamped), with Rr = √(r² − 4w²),
z(t) = exp(−rt/2)[cosh(Rr·t/2) + (r/Rr) sinh(Rr·t/2)].

For r < 2w (oscillating), with Ws = √(4w² − r²),
z(t) = exp(−rt/2)[cos(Ws·t/2) + (r/Ws) sin(Ws·t/2)].

The theorems take these expressions as given and treat r, Rr and Ws as positive real numbers.
-/

open Real

namespace RotationalResonanceTheExchangeCurveWith

/-- The overdamped exchange curve has the value 1 at t = 0. -/
theorem overdamped_exchange_curve_starts_at_one (r Rr : ℝ) (hr : 0 < r) (hRr : 0 < Rr) :
    exp ((-r) * 0 / 2) * (cosh (Rr * 0 / 2) + r / Rr * sinh (Rr * 0 / 2)) = 1 := by
  norm_num

/-- The time derivative of the overdamped exchange curve vanishes at t = 0, stated as 1 + ż(0) = 1. -/
theorem overdamped_exchange_curve_initial_slope_zero (r Rr : ℝ) (hr : 0 < r) (hRr : 0 < Rr) :
    1 + deriv (fun t ↦ exp ((-r) * t / 2) * (cosh (Rr * t / 2) + r / Rr * sinh (Rr * t / 2))) 0 = 1 := by
  have hder : HasDerivAt (fun t ↦ exp ((-r) * t / 2) * (cosh (Rr * t / 2) + r / Rr * sinh (Rr * t / 2))) _ 0 :=
    (((hasDerivAt_id' _).const_mul (-r)).div_const 2).exp.fun_mul ((((hasDerivAt_id' _).const_mul Rr).div_const 2).cosh.fun_add ((((hasDerivAt_id' _).const_mul Rr).div_const 2).sinh.const_mul (r / Rr)))
  rw [hder.deriv]
  simp only [Real.sinh_eq, Real.cosh_eq, Real.tanh_eq_sinh_div_cosh]
  field_simp
  ring

/-- At any time t > 0, the time derivative of the oscillating exchange curve is −(Ws² + r²)/(2·Ws) · exp(−rt/2) · sin(Ws·t/2). -/
theorem oscillating_exchange_curve_derivative (t r Ws : ℝ) (ht : 0 < t) (hr : 0 < r) (hWs : 0 < Ws) :
    deriv (fun t ↦ exp ((-r) * t / 2) * (cos (Ws * t / 2) + r / Ws * sin (Ws * t / 2))) t = (-(Ws ^ 2 + r ^ 2)) / (2 * Ws) * exp ((-r) * t / 2) * sin (Ws * t / 2) := by
  have hder : HasDerivAt (fun t ↦ exp ((-r) * t / 2) * (cos (Ws * t / 2) + r / Ws * sin (Ws * t / 2))) _ t :=
    (((hasDerivAt_id' _).const_mul (-r)).div_const 2).exp.fun_mul ((((hasDerivAt_id' _).const_mul Ws).div_const 2).cos.fun_add ((((hasDerivAt_id' _).const_mul Ws).div_const 2).sin.const_mul (r / Ws)))
  rw [hder.deriv]
  field_simp
  ring

end RotationalResonanceTheExchangeCurveWith
